import Mathlib

/-!
# Shot noise in the threshold count of a disturbed DRAM cell

A DRAM cell is disturbed by repeated activations of a neighbouring row and fails once it has collected n electrons. Every repeat starts from the same stored state. The numbers of electrons collected in the individual activations are independent and Poisson distributed with mean l. Collected electrons stay on the storage node, and nothing else changes its charge.

The threshold count is the number of activations up to and including the one at which the cell fails. Before rounding up to a whole number, the threshold has mean n / l and standard deviation √n / l. After rounding, the mean lies between n / l and n / l + 1, and the standard deviation between √n / l - 1/2 and √n / l + 1/2. The relative spread is the standard deviation divided by the mean. In the theorems, l and n are positive real numbers.
-/

open Real

namespace ShotNoiseInTheThresholdCount

/-- The upper bound on the standard deviation of the threshold count, divided by the lower bound on its mean, equals 1/√n times the factor 1 + l/(2√n). -/
theorem upper_std_div_lower_mean_eq (l n : ℝ) (hl : 0 < l) (hn : 0 < n) :
    (√n / l + 1 / 2) / (n / l) = (1 + l / (2 * √n)) / √n := by
  grind

/-- The lower bound on the standard deviation of the threshold count, divided by the upper bound on its mean, equals 1/√n times the factor (1 - l/(2√n))/(1 + l/n). -/
theorem lower_std_div_upper_mean_eq (l n : ℝ) (hl : 0 < l) (hn : 0 < n) :
    (√n / l - 1 / 2) / (n / l + 1) = (1 - l / (2 * √n)) / (1 + l / n) / √n := by
  field_simp
  rw [Real.sq_sqrt (by positivity)]
  ring

end ShotNoiseInTheThresholdCount
